import Mathlib

/-!
# Reaction enthalpies of fluorine transfer from a gas to a deposit

A gas gives fluorine atoms to a solid deposit and leaves a residue. Enthalpies are additive and taken at one temperature and standard pressure, and all transferred fluorine ends in the deposit's products, which are the same for every gas. Per mole of transferred F atoms, the reaction enthalpy is a donor term plus a deposit term. The donor term is the formation enthalpy of the residue minus that of the gas, divided by the number of F atoms given per formula unit.

In the first theorem, gases 1 and 2 give m1 and m2 F atoms per formula unit and have donor terms d1 and d2; q1 is the term of their common deposit.

In the second, one gas gives m1 F atoms in a first stage and its residue gives m2 more in a second. The molar formation enthalpies are h0 for the gas, h1 for the intermediate residue and h2 for the final residue.
-/

open Real

namespace ReactionEnthalpiesOfFluorineTransferFrom

/-- Per mole of gas, the reaction enthalpies of two gases on the same deposit differ by m1·d1 − m2·d2 plus the deposit term times m1 − m2. -/
theorem reaction_enthalpy_difference_per_mole_of_gas (m1 m2 d1 d2 q1 : ℝ) (hm1 : 0 < m1) (hm2 : 0 < m2) :
    m1 * (d1 + q1) - m2 * (d2 + q1) = m1 * d1 - m2 * d2 + (m1 - m2) * q1 := by
  ring

/-- The donor term of the whole two-stage path minus that of the first stage equals the second stage's share of the F atoms given, times the donor term of the second stage minus that of the first. -/
theorem two_stage_donor_term_sub_first_stage (m1 m2 h0 h1 h2 : ℝ) (hm1 : 0 < m1) (hm2 : 0 < m2) :
    (h2 - h0) / (m1 + m2) - (h1 - h0) / m1 = m2 / (m1 + m2) * ((h2 - h1) / m2 - (h1 - h0) / m1) := by
  field_simp
  ring

end ReactionEnthalpiesOfFluorineTransferFrom
